import Mathlib

/-!
# Moiré fringe displacement and the score of a photon position

A template grating of period p lies over a fixed substrate grating of period q ≠ p. The template is displaced by d along x, the coordinate across the mark, perpendicular to the grating lines. The optics pass only the constant part and the first-order difference-frequency part of the product of the two grating factors. The detected intensity is then proportional to 1 + v cos(u − w), where v is the fringe visibility, 0 < v < 1, u = 2π(1/p − 1/q)x, and w = 2πd/p is the phase due to the template displacement. Photons arrive as a Poisson process with a rate proportional to this intensity. The window holds a whole number of fringes, so the probability density of a detected photon's position is 1 + v cos(u − w) divided by the window length.
-/

open Real

namespace MoirFringeDisplacementAndTheScore

/-- With the template displaced by d, the moiré phase at x + q d/(q − p) equals the phase at x with the template undisplaced. -/
theorem moire_phase_eq_after_template_displacement (x d p q : ℝ) (hx : 0 < x) (hd : 0 < d) (hp : 0 < p) (hq : 0 < q) (hne : q - p ≠ 0) :
    2 * π * (1 / p - 1 / q) * (x + q * d / (q - p)) - 2 * π * d / p = 2 * π * (1 / p - 1 / q) * x := by
  field_simp
  ring

/-- The derivative of log(1 + v cos(u − w)) with respect to the phase w, which is the score of one photon position, equals v sin(u − w)/(1 + v cos(u − w)) wherever 1 + v cos(u − w) is nonzero. -/
theorem deriv_log_fringe_intensity_wrt_phase (u w v : ℝ) (hv : 0 < v) (hne : 1 + v * cos (u - w) ≠ 0) :
    deriv (fun w ↦ log (1 + v * cos (u - w))) w = v * sin (u - w) / (1 + v * cos (u - w)) := by
  have hder : HasDerivAt (fun w ↦ log (1 + v * cos (u - w))) _ w :=
    ((((hasDerivAt_id' _).const_sub u).cos.const_mul v).const_add 1).log hne
  rw [hder.deriv]
  ring

end MoirFringeDisplacementAndTheScore
